import Mathlib

/-!
# Sensitivity of the range-correction constant of a long-range 2D Ising model to two critical energies

In an Ising model on a square lattice of unit spacing, each spin couples with strength J to the z other spins in the block |x|, |y| ≤ L, at mean squared distance R² = (2L+1)²/6. The premise is the large-R formula kT_c = E[1 − 2(ln R + b)/(πR²)], with E = zJ and the constant b shared by two block sizes.

For the first and second size respectively, ya and yb are the critical energies kT_c, ua and ub the values of 2/(πR²), and ga and gb the values of 1 − 2 ln R/(πR²). Solving the two equations gives b = (ga·yb − gb·ya)/(ua·yb − ub·ya) and E = (ua·yb − ub·ya)/D, where D = ua·gb − ub·ga. The theorems differentiate this expression for b, as needed for first-order error propagation. They assume all six quantities positive and ua·yb − ub·ya ≠ 0.
-/

open Real

namespace SensitivityOfTheRangeCorrectionConstant

/-- The derivative of the inferred constant b with respect to the first critical energy ya, with the other quantities fixed, is −yb·D/(ua·yb − ub·ya)², where D = ua·gb − ub·ga. -/
theorem deriv_range_constant_wrt_first_critical_energy (ya yb ua ub ga gb : ℝ) (hya : 0 < ya) (hyb : 0 < yb) (hua : 0 < ua) (hub : 0 < ub)
    (hga : 0 < ga) (hgb : 0 < gb) (hne : ua * yb - ub * ya ≠ 0)
    (hne1 : (ua * yb - ub * ya) ^ 2 ≠ 0) :
    deriv (fun ya ↦ (ga * yb - gb * ya) / (ua * yb - ub * ya)) ya = (-yb) * (ua * gb - ub * ga) / (ua * yb - ub * ya) ^ 2 := by
  have hder : HasDerivAt (fun ya ↦ (ga * yb - gb * ya) / (ua * yb - ub * ya)) _ ya :=
    (((hasDerivAt_id' _).const_mul gb).const_sub (ga * yb)).fun_div (((hasDerivAt_id' _).const_mul ub).const_sub (ua * yb)) hne
  rw [hder.deriv]
  ring

/-- The derivative of the inferred constant b with respect to the second critical energy yb, with the other quantities fixed, is ya·D/(ua·yb − ub·ya)², where D = ua·gb − ub·ga. -/
theorem deriv_range_constant_wrt_second_critical_energy (ya yb ua ub ga gb : ℝ) (hya : 0 < ya) (hyb : 0 < yb) (hua : 0 < ua) (hub : 0 < ub)
    (hga : 0 < ga) (hgb : 0 < gb) (hne : ua * yb - ub * ya ≠ 0)
    (hne1 : (ua * yb - ub * ya) ^ 2 ≠ 0) :
    deriv (fun yb ↦ (ga * yb - gb * ya) / (ua * yb - ub * ya)) yb = ya * (ua * gb - ub * ga) / (ua * yb - ub * ya) ^ 2 := by
  have hder : HasDerivAt (fun yb ↦ (ga * yb - gb * ya) / (ua * yb - ub * ya)) _ yb :=
    (((hasDerivAt_id' _).const_mul ga).sub_const (gb * ya)).fun_div (((hasDerivAt_id' _).const_mul ua).sub_const (ub * ya)) hne
  rw [hder.deriv]
  ring

end SensitivityOfTheRangeCorrectionConstant
